import Mathlib

/-!
# Electron transport: gradient of the Boltzmann factor and the acoustic-phonon scattering rate

Two steps in calculating electronic heat conduction are treated. All variables are assumed positive.

The first is a calculus identity for the factor f₀ = exp(−(en − ζ)/(kk·T)), with electron energy en and Boltzmann constant kk. The chemical potential ζ = z0 + z1·y (thus positive here) and temperature T = t0 + t1·y are linear in position y, so z1 = dζ/dy and t1 = dT/dy.

The second takes as premise the golden rule for elastic scattering by longitudinal acoustic phonons. Here hh is ħ, w the thermal energy k_B·T, Xi the deformation potential, qq the phonon wave number, vs the sound speed, rho the mass density, vol the crystal volume, and gg the electronic density of states per volume, counting both spins. The phonon frequency is vs·qq, the phonon occupation is approximated by w/(hh·vs·qq), and spin conservation leaves the final-state density vol·gg/2.
-/

open Real

namespace ElectronTransportGradientOfTheBoltzmann

/-- For linear profiles ζ = z0 + z1·y and T = t0 + t1·y, with all variables positive, the exponential f₀ = exp(−(en − ζ)/(kk·T)) satisfies ∂f₀/∂y = (−∂f₀/∂en)·[dζ/dy + ((en − ζ)/T)·dT/dy]. -/
theorem boltzmann_factor_spatial_derivative (y en z0 z1 t0 t1 kk : ℝ) (hy : 0 < y) (hen : 0 < en) (hz0 : 0 < z0) (hz1 : 0 < z1)
    (ht0 : 0 < t0) (ht1 : 0 < t1) (hkk : 0 < kk) :
    deriv (fun y ↦ exp ((-(en - z0 - z1 * y)) / (kk * (t0 + t1 * y)))) y = (-deriv (fun en ↦ exp ((-(en - z0 - z1 * y)) / (kk * (t0 + t1 * y)))) en) * (z1 + (en - z0 - z1 * y) / (t0 + t1 * y) * t1) := by
  have hder1 : HasDerivAt (fun y ↦ exp ((-(en - z0 - z1 * y)) / (kk * (t0 + t1 * y)))) _ y :=
    ((((hasDerivAt_id' _).const_mul z1).const_sub (en - z0)).fun_neg.fun_div ((((hasDerivAt_id' _).const_mul t1).const_add t0).const_mul kk) (by positivity)).exp
  have hder2 : HasDerivAt (fun en ↦ exp ((-(en - z0 - z1 * y)) / (kk * (t0 + t1 * y)))) _ en :=
    ((((hasDerivAt_id' _).sub_const z0).sub_const (z1 * y)).fun_neg.div_const (kk * (t0 + t1 * y))).exp
  rw [hder1.deriv, hder2.deriv]
  field_simp
  ring

/-- The golden-rule product of 2π/hh, a factor 2 for emission and absorption, the squared matrix element including the phonon occupation, and the final-state density vol·gg/2 equals π·Xi²·w·gg/(hh·rho·vs²). The phonon wave number and the crystal volume cancel. -/
theorem acoustic_phonon_golden_rule_rate_simplifies (hh w Xi qq rho vol vs gg : ℝ) (hhh : 0 < hh) (hw : 0 < w) (hXi : 0 < Xi) (hqq : 0 < qq)
    (hrho : 0 < rho) (hvol : 0 < vol) (hvs : 0 < vs) (hgg : 0 < gg) :
    2 * π / hh * 2 * (Xi ^ 2 * qq ^ 2 * hh / (2 * rho * vol * vs * qq)) * (w / (hh * vs * qq)) * vol * gg / 2 = π * Xi ^ 2 * w * gg / (hh * rho * vs ^ 2) := by
  field_simp

end ElectronTransportGradientOfTheBoltzmann
